import Mathlib

/-!
# Gilbert damping: relaxation of a level occupation and overlap of broadened bands

In a metallic ferromagnet with spin-orbit coupling, tilting the magnetisation shifts the electron levels, and scattering with a lifetime τ causes damping.

Let the tilt be θ = θ₀ cos ωt, and let an occupation relax towards the Fermi function f of its moving level ε. Here om is ω, ta is τ and tt is the time t. To first order in θ₀, dn is the occupation's departure from its value at rest, in units of (−df/dε)·θ₀·∂ε/∂θ.

Scattering is also taken to broaden every level into a normalised Lorentzian of the same full width w = ħ/τ. Two such Lorentzians with centres d apart have the overlap J(d) = w/(π(d² + w²)). It weights interband damping terms, while J(0) = 1/(πw) weights intraband terms. Here y is w and bb is the gap d.
-/

open Real

namespace GilbertDampingRelaxationOfALevel

/-- For positive ω, τ and t, the occupation change dn = −(cos ωt + ωτ sin ωt)/(1 + ω²τ²) satisfies the driven relaxation equation τ·d(dn)/dt + dn = −cos ωt. -/
theorem periodic_occupation_solves_relaxation_equation (om ta tt dn : ℝ) (hom : 0 < om) (hta : 0 < ta) (htt : 0 < tt)
    (edn : dn = (-(cos (om * tt) + om * ta * sin (om * tt))) / (1 + om ^ 2 * ta ^ 2)) :
    ta * deriv (fun tt ↦ (-(cos (om * tt) + om * ta * sin (om * tt))) / (1 + om ^ 2 * ta ^ 2)) tt + dn = -cos (om * tt) := by
  subst edn
  have hder : HasDerivAt (fun tt ↦ (-(cos (om * tt) + om * ta * sin (om * tt))) / (1 + om ^ 2 * ta ^ 2)) _ tt :=
    (((hasDerivAt_id' _).const_mul om).cos.fun_add (((hasDerivAt_id' _).const_mul om).sin.const_mul (om * ta))).fun_neg.div_const (1 + om ^ 2 * ta ^ 2)
  rw [hder.deriv]
  field_simp
  ring

/-- For a positive width w and gap d, the interband overlap w/(π(d² + w²)) divided by the intraband overlap 1/(πw) equals 1/(1 + d²/w²). -/
theorem interband_to_intraband_overlap_ratio (y bb : ℝ) (hy : 0 < y) (hbb : 0 < bb) :
    y / (π * (bb ^ 2 + y ^ 2)) / (1 / (π * y)) = 1 / (1 + bb ^ 2 / y ^ 2) := by
  field_simp
  ring

end GilbertDampingRelaxationOfALevel
